import Mathlib

/-!
# Coulomb and lens blur at the optimum aperture angle of an electron column

An electron beam of current J converges on a target with half-angle a. The Coulomb blur is modelled as A J^m / a^p and the lens blur as B a^q, with positive A, B, m, p and q that do not depend on J or a. Both are rms displacements along one transverse axis; they are uncorrelated, so their squares add to the square of the total blur. The half-angle is set to the value that minimises the total blur at fixed current. The theorems use natural logarithms of numerical values in consistent units: lna is the logarithm of this optimum half-angle, lnC and lnL are those of the Coulomb blur and the lens blur at this angle, and lnD is that of the minimum total blur. The closed forms of lna and lnD are taken as given.
-/

open Real

namespace CoulombAndLensBlurAtThe

/-- At the half-angle given by the closed form, p times the squared Coulomb blur equals q times the squared lens blur, stated in logarithms. -/
theorem coulomb_lens_balance_at_optimum_angle (A B J p q m lna lnC lnL : ℝ) (hA : 0 < A) (hB : 0 < B) (hJ : 0 < J) (hp : 0 < p)
    (hq : 0 < q) (hm : 0 < m)
    (elna : lna = (log p - log q) / (2 * (p + q)) + (log A + m * log J - log B) / (p + q))
    (elnC : lnC = log A + m * log J - p * lna) (elnL : lnL = log B + q * lna) :
    log p + 2 * lnC = log q + 2 * lnL := by
  subst elnL elnC elna
  field_simp
  ring

/-- The squared lens blur at the optimum half-angle is the fraction p/(p + q) of the squared minimum total blur, stated in logarithms. -/
theorem lens_share_of_squared_minimum_blur (A B J p q m lnD lna lnL : ℝ) (hA : 0 < A) (hB : 0 < B) (hJ : 0 < J) (hp : 0 < p)
    (hq : 0 < q) (hm : 0 < m)
    (elnD : lnD = log (p + q) / 2 - p * log p / (2 * (p + q)) - q * log q / (2 * (p + q)) + p * log B / (p + q) + q * (log A + m * log J) / (p + q))
    (elna : lna = (log p - log q) / (2 * (p + q)) + (log A + m * log J - log B) / (p + q))
    (elnL : lnL = log B + q * lna) :
    2 * lnL - 2 * lnD = log p - log (p + q) := by
  subst elnL elna elnD
  field_simp
  ring

/-- The squared Coulomb blur at the optimum half-angle is the fraction q/(p + q) of the squared minimum total blur, stated in logarithms. -/
theorem coulomb_share_of_squared_minimum_blur (A B J p q m lna lnC lnD : ℝ) (hA : 0 < A) (hB : 0 < B) (hJ : 0 < J) (hp : 0 < p)
    (hq : 0 < q) (hm : 0 < m)
    (elna : lna = (log p - log q) / (2 * (p + q)) + (log A + m * log J - log B) / (p + q))
    (elnC : lnC = log A + m * log J - p * lna)
    (elnD : lnD = log (p + q) / 2 - p * log p / (2 * (p + q)) - q * log q / (2 * (p + q)) + p * log B / (p + q) + q * (log A + m * log J) / (p + q)) :
    2 * lnC - 2 * lnD = log q - log (p + q) := by
  subst elnD elnC elna
  field_simp
  ring

/-- The current J times the derivative with respect to J of the logarithm of the minimum total blur, taken from its closed form, equals m q/(p + q). -/
theorem current_exponent_of_minimum_blur (A B J p q m : ℝ) (hA : 0 < A) (hB : 0 < B) (hJ : 0 < J) (hp : 0 < p) (hq : 0 < q)
    (hm : 0 < m) :
    J * deriv (fun J ↦ log (p + q) / 2 - p * log p / (2 * (p + q)) - q * log q / (2 * (p + q)) + p * log B / (p + q) + q * (log A + m * log J) / (p + q)) J = m * q / (p + q) := by
  have hder : HasDerivAt (fun J ↦ log (p + q) / 2 - p * log p / (2 * (p + q)) - q * log q / (2 * (p + q)) + p * log B / (p + q) + q * (log A + m * log J) / (p + q)) _ J :=
    ((((((hasDerivAt_id' _).log (by positivity)).const_mul m).const_add (log A)).const_mul q).div_const (p + q)).const_add (log (p + q) / 2 - p * log p / (2 * (p + q)) - q * log q / (2 * (p + q)) + p * log B / (p + q))
  rw [hder.deriv]
  field_simp

end CoulombAndLensBlurAtThe
